import Mathlib

/-!
# Weibull form of percolation failure in an insulating layer under cycling

An insulating layer consists of Mx columns of mx sites each, both positive integers (the first theorem allows positive reals). After nx program/erase cycles, each site is independently and permanently defective with probability p = Bx·nx^ax < 1, where Bx and ax are positive constants. The layer fails when all sites of some column are defective, which has probability F = 1−(1−p^mx)^Mx. The mean number of fully defective columns is x = Mx·Bx^mx·nx^(ax·mx).

The Weibull form F_W = 1−exp(−x) approximates F. Its ordinate ln[−ln(1−F_W)] equals ln x, and its characteristic life η is the cycle count at which x = 1. For integer Mx ≥ 1, the error F−F_W is at most x²·exp(−x)/Mx; this bound is not proved here. In the theorems, log is the natural logarithm.
-/

open Real

namespace WeibullFormOfPercolationFailureIn

/-- For positive Mx, mx, Bx, nx and ax, the ordinate of the Weibull form, ln Mx + mx·ln Bx + ax·mx·ln nx, equals ax·mx·(ln nx − ln η), with ln η = −(ln Bx)/ax − (ln Mx)/(ax·mx). It is thus a straight line in ln nx with slope ax·mx. -/
theorem weibull_ordinate_linear_in_log_cycles (Mx mx Bx nx ax : ℝ) (hMx : 0 < Mx) (hmx : 0 < mx) (hBx : 0 < Bx) (hnx : 0 < nx)
    (hax : 0 < ax) :
    log Mx + mx * log Bx + ax * mx * log nx = ax * mx * (log nx - ((-log Bx) / ax - log Mx / (ax * mx))) := by
  field_simp
  ring

/-- For a positive mean number x of fully defective columns, the derivative of x²·exp(−x) with respect to x is x·(2 − x)·exp(−x). -/
theorem deriv_sq_mul_exp_neg (x : ℝ) (hx : 0 < x) :
    deriv (fun x ↦ x ^ 2 * exp (-x)) x = x * (2 - x) * exp (-x) := by
  have hder : HasDerivAt (fun x ↦ x ^ 2 * exp (-x)) _ x :=
    ((hasDerivAt_id' _).fun_pow 2).fun_mul (hasDerivAt_id' _).fun_neg.exp
  rw [hder.deriv]
  ring

end WeibullFormOfPercolationFailureIn
